import Mathlib

/-!
# Twisted bilayer graphene: the magic angle from Dirac velocities at two twist angles

Two graphene layers with Dirac velocity v are twisted by a small angle θ and coupled by equal AA and AB tunnelling energies. The premise is the lowest momentum-shell result for the signed velocity at the moiré Dirac point, v* = v(S − y)/(S + 2y). Here S = sin²(θ/2) and y = sin²(θₘ/2), where θₘ is the first magic angle, at which v* vanishes.

Sa and Sb are the values of S at two twist angles θ₁ < θ₂, and r = v₁*/v₂* is the ratio of the signed velocities there. Eliminating v gives the condition r(Sb − y)(Sa + 2y) − (Sa − y)(Sb + 2y) = 0 for y. The symbol poly denotes the quadratic 2(1 − r)y² + [r(2Sb − Sa) + Sb − 2Sa]y − (1 − r)·Sa·Sb. The derivative is taken with respect to y at fixed Sa.
-/

open Real

namespace TwistedBilayerGrapheneTheMagicAngle

/-- The expression r(Sb − y)(Sa + 2y) − (Sa − y)(Sb + 2y), obtained by eliminating v between the velocities at the two twist angles, equals the quadratic poly in the magic-angle parameter y. -/
theorem velocity_ratio_condition_expands_to_quadratic (r y Sa Sb poly : ℝ) (hy : 0 < y) (hSa : 0 < Sa) (hSb : 0 < Sb)
    (epoly : poly = 2 * (1 - r) * y ^ 2 + (r * (2 * Sb - Sa) + Sb - 2 * Sa) * y - (1 - r) * Sa * Sb) :
    r * (Sb - y) * (Sa + 2 * y) - (Sa - y) * (Sb + 2 * y) = poly := by
  subst epoly
  ring

/-- At y = Sb, the quadratic for the magic-angle parameter takes the value 3Sb(Sb − Sa), whatever the velocity ratio r. -/
theorem magic_angle_quadratic_value_at_second_angle (r Sa Sb : ℝ) (hSa : 0 < Sa) (hSb : 0 < Sb) :
    2 * (1 - r) * Sb ^ 2 + (r * (2 * Sb - Sa) + Sb - 2 * Sa) * Sb - (1 - r) * Sa * Sb = 3 * Sb * (Sb - Sa) := by
  ring

/-- For positive y and Sa with Sa ≠ y, the reduced velocity f(y) = v₁*/v = (Sa − y)/(Sa + 2y) has the negative logarithmic derivative −y·f′(y)/f(y) = 3y·Sa/((Sa − y)(Sa + 2y)). -/
theorem log_sensitivity_of_velocity_to_magic_angle_parameter (y Sa : ℝ) (hy : 0 < y) (hSa : 0 < Sa) (hne : (Sa - y) / (Sa + 2 * y) ≠ 0)
    (hne1 : (Sa - y) * (Sa + 2 * y) ≠ 0) :
    (-y) * deriv (fun y ↦ (Sa - y) / (Sa + 2 * y)) y / ((Sa - y) / (Sa + 2 * y)) = 3 * y * Sa / ((Sa - y) * (Sa + 2 * y)) := by
  have hder : HasDerivAt (fun y ↦ (Sa - y) / (Sa + 2 * y)) _ y :=
    ((hasDerivAt_id' _).const_sub Sa).fun_div (((hasDerivAt_id' _).const_mul 2).const_add Sa) (by positivity)
  rw [hder.deriv]
  field_simp
  ring

end TwistedBilayerGrapheneTheMagicAngle
